# The overlap-determinant product of a closed k string is invariant under unitary band mixing

If the arbitrary phases and band mixtures that a diagonaliser returns at each k point survived in a product of band overlaps, the Berry-phase polarization of one and the same insulator could change from run to run. They cancel in the product of overlap determinants when the string is closed by the first point's own coefficients, carried to the end by a fixed square matrix.

```lean
import Mathlib

open Matrix

namespace BandStringBerryPhase

noncomputable section

variable {G b : Type*} [Fintype G] [Fintype b] [DecidableEq b]

/-- The coefficient matrices along a string of `N` k points, continued beyond the last point
by the closure `P * A 0`. -/
def closedString (N : ℕ) (P : Matrix G G ℂ) (A : ℕ → Matrix G b ℂ) (j : ℕ) : Matrix G b ℂ :=
  if j < N then A j else P * A 0

/-- The matrix of overlaps between the occupied bands at point `j` and at the next point of the
closed string. -/
def overlap (N : ℕ) (P : Matrix G G ℂ) (A : ℕ → Matrix G b ℂ) (j : ℕ) : Matrix b b ℂ :=
  (A j)ᴴ * closedString N P A (j + 1)

/-- The product of the overlap determinants along the closed string. -/
def stringDet (N : ℕ) (P : Matrix G G ℂ) (A : ℕ → Matrix G b ℂ) : ℂ :=
  ∏ j ∈ Finset.range N, (overlap N P A j).det

/-- The ordered product of the first `k` overlap matrices; for `k = N` it is the Wilson loop. -/
def wilsonLine (N : ℕ) (P : Matrix G G ℂ) (A : ℕ → Matrix G b ℂ) : ℕ → Matrix b b ℂ
  | 0 => 1
  | k + 1 => wilsonLine N P A k * overlap N P A k

omit [DecidableEq b] in
/-- When the bands at each point are mixed by a matrix `W j`, each overlap matrix is multiplied on
the left by `(W j)ᴴ` and on the right by the mixing at the next point, which is `W 0` at the end of
the string. -/
theorem overlap_mix (N : ℕ) (P : Matrix G G ℂ) (A : ℕ → Matrix G b ℂ)
    (W : ℕ → Matrix b b ℂ) (j : ℕ) :
    overlap N P (fun i => A i * W i) j =
      (W j)ᴴ * overlap N P A j * (if j + 1 < N then W (j + 1) else W 0) := by
  by_cases h : j + 1 < N
  · simp only [overlap, closedString, if_pos h, Matrix.conjTranspose_mul, Matrix.mul_assoc]
  · simp only [overlap, closedString, if_neg h, Matrix.conjTranspose_mul, Matrix.mul_assoc]

/-- A product around a closed string does not change when every factor is taken from the next
point. -/
theorem prod_next (f : ℕ → ℂ) (N : ℕ) :
    ∏ j ∈ Finset.range N, (if j + 1 < N then f (j + 1) else f 0) =
      ∏ j ∈ Finset.range N, f j := by
  cases N with
  | zero => simp
  | succ m =>
    rw [Finset.prod_range_succ, Finset.prod_range_succ' f, if_neg (lt_irrefl (m + 1))]
    congr 1
    refine Finset.prod_congr rfl fun j hj => ?_
    have hj' := Finset.mem_range.mp hj
    rw [if_pos (by omega)]

/-- Mixing the bands at each point by an arbitrary square matrix `W j` multiplies the string
determinant by the product of the nonnegative numbers `|det (W j)|²`. -/
theorem stringDet_mix (N : ℕ) (P : Matrix G G ℂ) (A : ℕ → Matrix G b ℂ)
    (W : ℕ → Matrix b b ℂ) :
    stringDet N P (fun j => A j * W j) =
      (∏ j ∈ Finset.range N, (Complex.normSq (W j).det : ℂ)) * stringDet N P A := by
  have h : ∀ j, (overlap N P (fun i => A i * W i) j).det =
      star (W j).det * (overlap N P A j).det *
        (if j + 1 < N then (W (j + 1)).det else (W 0).det) := by
    intro j
    rw [overlap_mix, Matrix.det_mul, Matrix.det_mul, Matrix.det_conjTranspose]
    split_ifs <;> rfl
  -- the mixings at the far ends are the same as those at the near ends, relabelled
  have hs : ∏ j ∈ Finset.range N, (if j + 1 < N then (W (j + 1)).det else (W 0).det) =
      ∏ j ∈ Finset.range N, (W j).det := prod_next (fun j => (W j).det) N
  have hn : ∏ j ∈ Finset.range N, (Complex.normSq (W j).det : ℂ) =
      (∏ j ∈ Finset.range N, star (W j).det) * ∏ j ∈ Finset.range N, (W j).det := by
    rw [← Finset.prod_mul_distrib]
    exact Finset.prod_congr rfl fun j _ => Complex.normSq_eq_conj_mul_self
  unfold stringDet
  simp only [h, Finset.prod_mul_distrib]
  rw [hs, hn]
  ring

/-- Gauge invariance: the string determinant is unchanged when the occupied bands at each k point
are mixed by a unitary matrix of their own. -/
theorem stringDet_gauge_invariant (N : ℕ) (P : Matrix G G ℂ) (A : ℕ → Matrix G b ℂ)
    (U : ℕ → Matrix.unitaryGroup b ℂ) :
    stringDet N P (fun j => A j * (U j : Matrix b b ℂ)) = stringDet N P A := by
  rw [stringDet_mix N P A (fun j => (U j : Matrix b b ℂ)), Finset.prod_eq_one, one_mul]
  intro j _
  -- a unitary matrix has a determinant of modulus one
  have h := congrArg Matrix.det (Matrix.mem_unitaryGroup_iff'.mp (U j).2)
  rw [Matrix.det_mul, Matrix.star_eq_conjTranspose, Matrix.det_conjTranspose,
    Matrix.det_one] at h
  rw [Complex.normSq_eq_conj_mul_self]
  exact h

/-- The determinant of the Wilson loop is the string determinant. -/
theorem det_wilsonLoop (N : ℕ) (P : Matrix G G ℂ) (A : ℕ → Matrix G b ℂ) :
    (wilsonLine N P A N).det = stringDet N P A := by
  have h : ∀ k, (wilsonLine N P A k).det =
      ∏ j ∈ Finset.range k, (overlap N P A j).det := by
    intro k
    induction k with
    | zero => simp [wilsonLine]
    | succ k ih => rw [wilsonLine, Matrix.det_mul, ih, Finset.prod_range_succ]
  exact h N

/-- Under unitary mixing of the bands at each point, the Wilson loop is conjugated by the mixing
at the first point. -/
theorem wilsonLoop_gauge (N : ℕ) (P : Matrix G G ℂ) (A : ℕ → Matrix G b ℂ)
    (U : ℕ → Matrix.unitaryGroup b ℂ) :
    wilsonLine N P (fun j => A j * (U j : Matrix b b ℂ)) N =
      (U 0 : Matrix b b ℂ)ᴴ * wilsonLine N P A N * (U 0 : Matrix b b ℂ) := by
  have h : ∀ k, k ≤ N → wilsonLine N P (fun j => A j * (U j : Matrix b b ℂ)) k =
      (U 0 : Matrix b b ℂ)ᴴ * wilsonLine N P A k *
        (if k < N then (U k : Matrix b b ℂ) else (U 0 : Matrix b b ℂ)) := by
    intro k
    induction k with
    | zero =>
      intro _
      simp only [wilsonLine, ite_self, Matrix.mul_one]
      exact (Matrix.mem_unitaryGroup_iff'.mp (U 0).2).symm
    | succ k ih =>
      intro hk
      have hk' : k < N := hk
      have hu : (U k : Matrix b b ℂ) * (U k : Matrix b b ℂ)ᴴ = 1 :=
        Matrix.mem_unitaryGroup_iff.mp (U k).2
      have ho := overlap_mix N P A (fun j => (U j : Matrix b b ℂ)) k
      simp only [wilsonLine]
      rw [ih hk'.le, if_pos hk', ho]
      -- the mixings at the interior point k cancel
      generalize (if k + 1 < N then (U (k + 1) : Matrix b b ℂ)
        else (U 0 : Matrix b b ℂ)) = V
      calc _ = (U 0 : Matrix b b ℂ)ᴴ * wilsonLine N P A k *
            ((U k : Matrix b b ℂ) * (U k : Matrix b b ℂ)ᴴ) * overlap N P A k * V := by
              simp only [Matrix.mul_assoc]
        _ = _ := by rw [hu, Matrix.mul_one]; simp only [Matrix.mul_assoc]
  have hN := h N le_rfl
  rwa [if_neg (lt_irrefl N)] at hN

/-- The characteristic polynomial of the Wilson loop is unchanged by unitary mixing of the
occupied bands at each k point. -/
theorem wilsonLoop_charpoly_invariant (N : ℕ) (P : Matrix G G ℂ) (A : ℕ → Matrix G b ℂ)
    (U : ℕ → Matrix.unitaryGroup b ℂ) :
    (wilsonLine N P (fun j => A j * (U j : Matrix b b ℂ)) N).charpoly =
      (wilsonLine N P A N).charpoly := by
  have hu : (U 0 : Matrix b b ℂ) * (U 0 : Matrix b b ℂ)ᴴ = 1 :=
    Matrix.mem_unitaryGroup_iff.mp (U 0).2
  rw [wilsonLoop_gauge, Matrix.mul_assoc, Matrix.charpoly_mul_comm, Matrix.mul_assoc, hu,
    Matrix.mul_one]

/-- The index shift on a window of `m` plane waves: the new coefficient at `g` is the old one at
`g + 1`, and zero at the upper edge of the window. -/
def indexShift (m : ℕ) : Matrix (Fin m) (Fin m) ℂ :=
  Matrix.of fun g h => if h.val = g.val + 1 then 1 else 0

/-- The diagonal matrix that multiplies the coefficient of plane wave `g` by `exp (-i τ g)`. It
represents a rigid translation up to a phase common to all coefficients at a k point. -/
def translation (m : ℕ) (τ : ℝ) : Matrix (Fin m) (Fin m) ℂ :=
  Matrix.diagonal fun g => Complex.exp (-((τ : ℂ) * (g.val : ℂ)) * Complex.I)

/-- Index shift and translation commute up to the phase `exp (-i τ)`. -/
theorem shift_translation (m : ℕ) (τ : ℝ) :
    indexShift m * translation m τ =
      Complex.exp (-(τ : ℂ) * Complex.I) • (translation m τ * indexShift m) := by
  ext g h
  simp only [indexShift, translation, Matrix.smul_apply, Matrix.mul_diagonal,
    Matrix.diagonal_mul, Matrix.of_apply, smul_eq_mul]
  split_ifs with hh
  · rw [hh, one_mul, mul_one, ← Complex.exp_add]
    congr 1
    push_cast
    ring
  · simp

/-- For a string of at least one point closed by the index shift, a rigid translation multiplies
the string determinant by one factor `exp (-i τ)` per occupied band. -/
theorem stringDet_translation (m N : ℕ) (hN : 0 < N) (τ : ℝ) (A : ℕ → Matrix (Fin m) b ℂ) :
    stringDet N (indexShift m) (fun j => translation m τ * A j) =
      Complex.exp (-(τ : ℂ) * Complex.I) ^ Fintype.card b *
        stringDet N (indexShift m) A := by
  have hT : (translation m τ)ᴴ * translation m τ = 1 := by
    rw [translation, Matrix.diagonal_conjTranspose, Matrix.diagonal_mul_diagonal,
      ← Matrix.diagonal_one]
    congr 1
    funext g
    change (starRingEnd ℂ) (Complex.exp _) * Complex.exp _ = 1
    rw [← Complex.exp_conj, ← Complex.exp_add]
    simp
  have hc : ∀ X Y : Matrix (Fin m) b ℂ,
      (translation m τ * X)ᴴ * (translation m τ * Y) = Xᴴ * Y := by
    intro X Y
    rw [Matrix.conjTranspose_mul, Matrix.mul_assoc, ← Matrix.mul_assoc (translation m τ)ᴴ,
      hT, Matrix.one_mul]
  obtain ⟨n, rfl⟩ : ∃ n, N = n + 1 := ⟨N - 1, by omega⟩
  -- interior overlaps are unchanged
  have hin : ∀ j ∈ Finset.range n,
      (overlap (n + 1) (indexShift m) (fun i => translation m τ * A i) j).det =
        (overlap (n + 1) (indexShift m) A j).det := by
    intro j hj
    have hj' : j + 1 < n + 1 := Nat.succ_lt_succ (Finset.mem_range.mp hj)
    simp only [overlap, closedString, if_pos hj', hc]
  -- the closing overlap picks up the phase
  have hlast : (overlap (n + 1) (indexShift m) (fun i => translation m τ * A i) n).det =
      Complex.exp (-(τ : ℂ) * Complex.I) ^ Fintype.card b *
        (overlap (n + 1) (indexShift m) A n).det := by
    simp only [overlap, closedString, if_neg (lt_irrefl (n + 1))]
    rw [← Matrix.mul_assoc (indexShift m), shift_translation, Matrix.smul_mul,
      Matrix.mul_smul, Matrix.mul_assoc (translation m τ), hc, Matrix.det_smul]
  unfold stringDet
  rw [Finset.prod_range_succ, Finset.prod_range_succ, Finset.prod_congr rfl hin, hlast]
  ring

end

end BandStringBerryPhase
```

```lean
#print axioms BandStringBerryPhase.stringDet_gauge_invariant
-- 'BandStringBerryPhase.stringDet_gauge_invariant' depends on axioms: [propext, Classical.choice, Quot.sound]
#print axioms BandStringBerryPhase.det_wilsonLoop
-- 'BandStringBerryPhase.det_wilsonLoop' depends on axioms: [propext, Classical.choice, Quot.sound]
#print axioms BandStringBerryPhase.wilsonLoop_charpoly_invariant
-- 'BandStringBerryPhase.wilsonLoop_charpoly_invariant' depends on axioms: [propext, Classical.choice, Quot.sound]
#print axioms BandStringBerryPhase.stringDet_translation
-- 'BandStringBerryPhase.stringDet_translation' depends on axioms: [propext, Classical.choice, Quot.sound]
```

## Coefficients, overlaps and the closure

Take \(N\) k points along a string. At point \(j\) the occupied bands are stored in a complex matrix \(A_j\), with one row per plane wave and one column per band. The string ends at \(A_N=PA_0\), where \(P\) is a fixed square matrix acting on the plane-wave index. The overlap matrices and the string determinant are

\[
M_j=A_j^\dagger A_{j+1},\qquad D=\prod_{j=0}^{N-1}\det M_j .
\]

In the Lean code, `G` is the finite type of plane-wave labels and `b` the finite type of occupied bands; neither letter denotes a reciprocal lattice vector. `overlap` is \(M_j\), `stringDet` is \(D\), and `ᴴ` is the conjugate transpose. The coefficients are a function `A` on all natural numbers, but the end of the string is not `A N`. It is `closedString N P A N`, which equals `P * A 0`.

The main theorem, `stringDet_gauge_invariant`, takes one unitary matrix `U j` for each point, chosen independently, and states that replacing every \(A_j\) by \(A_jU_j\) leaves \(D\) unchanged. It does not assume that the columns of \(A_j\) are orthonormal or that \(P\) is unitary. The more general `stringDet_mix` allows any square mixing matrices \(W_j\) and gives the factor \(\prod_j|\det W_j|^2\). When all \(W_j\) are invertible this factor is positive, so a nonzero \(D\) keeps its phase.

## The string determinant in a polarization calculation

The matrix \(P\) stands for the periodicity of Bloch states in reciprocal space. When k advances by one reciprocal lattice vector, the state is the same and only its plane waves are relabelled: the new coefficient at \(g\) is the old one at \(g+1\), with \(g\) counting plane waves along the string direction. On a finite window this relabelling drops the lowest coefficient and puts a zero at the upper edge, so it is not unitary. The theorem permits this because \(P\) is arbitrary.

With norm-conserving pseudopotentials, a plane-wave calculation of the electronic polarization puts the coefficients of neighbouring k points on a common list of plane waves, forms the matrices \(M_j\), and builds the last one from the shifted coefficients of the first point. It then takes

\[
\phi=-\operatorname{Im}\ln D ,
\]

defined modulo \(2\pi\) when \(D\neq0\), and averages over strings that sample the perpendicular directions, with the branches of \(\phi\) chosen to vary continuously from one string to the next. If the end point were diagonalised separately, with its own mixing \(U_N\), the product would acquire the factor \(\overline{\det U_0}\,\det U_N\), an arbitrary phase.

For non-interacting or Kohn–Sham electrons with plain plane-wave overlaps, the result makes \(\phi\) on a finite string independent of which orthonormal basis is used for the occupied space at each k point. The step from this finite product to the Berry phase of a continuous band structure is the limit of a dense string, which the hypotheses leave open.

## Band mixings cancel around the string

Let \(A_j'=A_jW_j\). The closure carries the mixing of the first point to the end:

\[
A_N'=P(A_0W_0)=(PA_0)W_0=A_NW_0 .
\]

With \(W_N\) defined as \(W_0\), every overlap therefore transforms as

\[
M_j'=W_j^\dagger M_jW_{j+1}.
\]

This is `overlap_mix`. Its proof distinguishes whether the next point lies inside the string or is the closure; in both cases the identity follows from the rule for the conjugate transpose of a product and from associativity.

Taking determinants gives

\[
D'=\Bigl(\prod_{j=0}^{N-1}\overline{\det W_j}\Bigr)
\Bigl(\prod_{j=0}^{N-1}\det W_{j+1}\Bigr)D .
\]

The second product runs over \(\det W_1,\dots,\det W_{N-1},\det W_0\), which are the same numbers as \(\det W_0,\dots,\det W_{N-1}\) in another order. The lemma `prod_next` proves this by splitting off the last factor on one side and the first on the other. Hence

\[
D'=\Bigl(\prod_{j=0}^{N-1}|\det W_j|^2\Bigr)D .
\]

In `stringDet_mix`, the facts `h`, `hs` and `hn` supply the transformed determinants, the reordering and the squared moduli; `ring` combines them.

For a unitary \(U_j\), the determinant of \(U_j^\dagger U_j=1\) gives \(|\det U_j|^2=1\). Every factor is then one, and \(D'=D\).

## The Wilson loop keeps its eigenvalues

The ordered product \(L_k=M_0M_1\cdots M_{k-1}\), with \(L_0=1\), is `wilsonLine`; at \(k=N\) it is the Wilson loop. By multiplicativity of the determinant, \(\det L_N=D\), which is `det_wilsonLoop`.

Under unitary mixings, with \(U_N\) now defined as \(U_0\), the partial products obey

\[
L_k'=U_0^\dagger L_kU_k\qquad(0\le k\le N).
\]

At \(k=0\) this reads \(1=U_0^\dagger U_0\). If it holds at \(k<N\), then

\[
L_{k+1}'=U_0^\dagger L_kU_k\,U_k^\dagger M_kU_{k+1}
=U_0^\dagger L_{k+1}U_{k+1}.
\]

The induction in `wilsonLoop_gauge` follows these lines, and its `calc` block brings \(U_kU_k^\dagger\) together and replaces it by the identity. At the end of the string, \(L_N'=U_0^\dagger L_NU_0\).

The matrix itself may change, but its characteristic polynomial does not, so its eigenvalues keep their values and multiplicities. `wilsonLoop_charpoly_invariant` obtains this from the fact that \(XY\) and \(YX\) have the same characteristic polynomial for square matrices, which lets \(U_0^\dagger\) move round to the right and cancel \(U_0\).

## A translation enters only at the closure

The last theorem takes \(P\) to be the index shift \(S\) on a one-dimensional window \(g=0,\dots,m-1\), called `indexShift`. Up to a phase common to all coefficients at a given k point, a rigid translation multiplies the coefficient at \(g\) by \(e^{-i\tau g}\), where \(\tau\) is the displacement times the length of the reciprocal lattice vector along the string. The corresponding diagonal matrix \(T\) is `translation`. The common phase is a unitary band mixing, so by gauge invariance it does not affect \(D\).

The only nonzero entries of \(S\) are \(S_{g,g+1}=1\), so

\[
(ST)_{g,g+1}=e^{-i\tau(g+1)}=e^{-i\tau}(TS)_{g,g+1},
\qquad ST=e^{-i\tau}TS .
\]

This is `shift_translation`, proved entry by entry. Since \(T^\dagger T=1\), the interior overlaps do not change:

\[
(TA_j)^\dagger(TA_{j+1})=A_j^\dagger A_{j+1}.
\]

The closing overlap becomes

\[
(TA_{N-1})^\dagger S(TA_0)
=e^{-i\tau}A_{N-1}^\dagger SA_0 .
\]

For \(n\) occupied bands, the determinant of this \(n\times n\) matrix acquires \(e^{-i\tau n}\), and therefore \(D'=e^{-i\tau n}D\). When \(D\neq0\), the phase \(\phi\) grows by \(n\tau\) modulo \(2\pi\), as expected if every band's charge centre moves with the crystal.

In `stringDet_translation`, `hin` treats the interior overlaps and `hlast` the closing one. The theorem requires \(N>0\): with no points both determinants are empty products equal to one, and the formula would fail whenever \(e^{-i\tau n}\neq1\).

## One k point and two plane waves

For \(N=1\) there is only the closing overlap, and \(D=\det(A_0^\dagger PA_0)\). With a single band, a phase \(e^{i\alpha}\) on its coefficients appears once conjugated and once not, so it cancels at once.

Take two plane waves, \(P=S\), and the normalised coefficients \((1,1)/\sqrt2\). Then

\[
D=\overline{c_0}\,c_1=\tfrac12,\qquad \phi=0 ,
\]

where \(c_0\) and \(c_1\) are the two coefficients. After a translation they are \((1,e^{-i\tau})/\sqrt2\), so \(D=e^{-i\tau}/2\) and \(\phi=\tau\) modulo \(2\pi\). The modulus stays at one half, and the displacement appears entirely in the phase.
